import Mathlib

/-!
# Thermal displacement spectrum of a viscously damped resonator

A linear resonator has effective mass ms, undamped angular resonance frequency ws and quality factor Qs, hence stiffness k = ms·ws² and viscous damping coefficient b = ms·ws/Qs. It is in a steady state, driven only by a white random force, and in classical equilibrium at temperature T; th is the thermal energy k_B·T. Both u and w denote a reduced frequency ω/ws, where ω = 2πf, and D(u) = (1 − u²)² + u²/Qs². Spectral densities are one-sided and per hertz.

The following results are taken as given. A force spectrum S_F produces the displacement spectrum S_x = S_F/(k²·D(u)) and the velocity spectrum ω²·S_x. The integral of u²/D(u) from 0 to ∞ is π·Qs/2. Equipartition sets the velocity variance to th/ms, which fixes S_F = 4·th·b.
-/

open Real

namespace ThermalDisplacementSpectrumOfAViscously

/-- For a positive reduced frequency w, the denominator of the spectrum satisfies D(1/w) = D(w)/w⁴. -/
theorem spectral_denominator_at_reciprocal_frequency (Qs w : ℝ) (hQs : 0 < Qs) (hw : 0 < w) :
    (1 - (1 / w) ^ 2) ^ 2 + (1 / w) ^ 2 / Qs ^ 2 = ((1 - w ^ 2) ^ 2 + w ^ 2 / Qs ^ 2) / w ^ 4 := by
  field_simp
  ring

/-- The product (ws²/k²)·(ws/(2π))·(π·Qs/2), which is the expression for the velocity variance divided by S_F, equals 1/(4·ms·b). -/
theorem velocity_variance_per_force_spectrum_simplifies (ms ws Qs : ℝ) (hms : 0 < ms) (hws : 0 < ws) (hQs : 0 < Qs) :
    ws ^ 2 / (ms * ws ^ 2) ^ 2 * ws / (2 * π) * π * Qs / 2 = 1 / (4 * ms * (ms * ws / Qs)) := by
  field_simp
  ring

/-- At ω = u·ws with u > 0, the thermal displacement spectrum (4·th·ws/(ms·Qs))/((ws² − ω²)² + (ws·ω/Qs)²) equals 4·th/(k·ws·Qs) divided by D(u). -/
theorem displacement_spectrum_in_reduced_frequency (ms ws Qs u th : ℝ) (hms : 0 < ms) (hws : 0 < ws) (hQs : 0 < Qs) (hu : 0 < u)
    (hth : 0 < th) (hne : (ws ^ 2 - (u * ws) ^ 2) ^ 2 + (ws * (u * ws) / Qs) ^ 2 ≠ 0)
    (hne1 : (1 - u ^ 2) ^ 2 + u ^ 2 / Qs ^ 2 ≠ 0) :
    4 * th * ws / (ms * Qs) / ((ws ^ 2 - (u * ws) ^ 2) ^ 2 + (ws * (u * ws) / Qs) ^ 2) = 4 * th / (ms * ws ^ 2 * ws * Qs) / ((1 - u ^ 2) ^ 2 + u ^ 2 / Qs ^ 2) := by
  field_simp

/-- At ω = ws, the expression for the thermal displacement spectrum takes the value 4·th·Qs/(ms·ws³). -/
theorem displacement_spectrum_at_resonance (ms ws Qs th : ℝ) (hms : 0 < ms) (hws : 0 < ws) (hQs : 0 < Qs) (hth : 0 < th)
    (hne : (ws ^ 2 - ws ^ 2) ^ 2 + (ws * ws / Qs) ^ 2 ≠ 0) :
    4 * th * ws / (ms * Qs) / ((ws ^ 2 - ws ^ 2) ^ 2 + (ws * ws / Qs) ^ 2) = 4 * th * Qs / (ms * ws ^ 3) := by
  field_simp
  ring

/-- Completing the square in u² writes the denominator D(u) as (u² − (1 − 1/(2·Qs²)))² plus the frequency-independent term (1 − 1/(4·Qs²))/Qs². -/
theorem spectral_denominator_completed_square (Qs u : ℝ) (hQs : 0 < Qs) (hu : 0 < u) :
    (1 - u ^ 2) ^ 2 + u ^ 2 / Qs ^ 2 = (u ^ 2 - (1 - 1 / (2 * Qs ^ 2))) ^ 2 + (1 - 1 / (4 * Qs ^ 2)) / Qs ^ 2 := by
  ring

end ThermalDisplacementSpectrumOfAViscously
